import Mathlib

/-!
# Palladium binding to a pyridine monolayer: derivatives of coverage and share product

Pyridine groups on a surface are equivalent sites: free, protonated or occupied by one palladium. Dissolved palladium(II) is either unhydrolysed or singly hydrolysed; further hydrolysis and precipitation are neglected. Only unhydrolysed palladium binds, and only to free pyridine. The solution is ideal, at equilibrium, with constants independent of pH and coverage.

The share product is the free fraction of the vacant sites times the unhydrolysed fraction of the dissolved palladium. Coverage is the occupied fraction of all sites.

y is [H⁺]/(1 mol/L), ka the acid constant of protonated pyridine, kh the hydrolysis constant of palladium. q is the binding constant times the total dissolved palladium concentration. In the first theorem z is the share product; in the closed-bath theorem z is the coverage, t the total palladium and s the amount of sites, both in moles per volume of solution.
-/

open Real

namespace PalladiumBindingToAPyridineMonolayer

/-- At fixed q, the derivative of the coverage q z / (1 + q z) with respect to the share product z is q / (1 + q z)². -/
theorem deriv_coverage_wrt_share_product (q z : ℝ) (hq : 0 < q) (hz : 0 < z) :
    deriv (fun z ↦ q * z / (1 + q * z)) z = q / (1 + q * z) ^ 2 := by
  have hder : HasDerivAt (fun z ↦ q * z / (1 + q * z)) _ z :=
    ((hasDerivAt_id' _).const_mul q).fun_div (((hasDerivAt_id' _).const_mul q).const_add 1) (by positivity)
  rw [hder.deriv]
  ring

/-- With palladium hydrolysis limited to a single step, the share product is ka y / ((y + ka)(y + kh)). Its derivative with respect to the relative hydrogen ion concentration y is ka (ka kh − y²) / ((y + ka)² (y + kh)²). -/
theorem deriv_share_product_wrt_hydrogen_ion (y ka kh : ℝ) (hy : 0 < y) (hka : 0 < ka) (hkh : 0 < kh) :
    deriv (fun y ↦ ka * y / ((y + ka) * (y + kh))) y = ka * (ka * kh - y ^ 2) / ((y + ka) ^ 2 * (y + kh) ^ 2) := by
  have hder : HasDerivAt (fun y ↦ ka * y / ((y + ka) * (y + kh))) _ y :=
    ((hasDerivAt_id' _).const_mul ka).fun_div (((hasDerivAt_id' _).add_const ka).fun_mul ((hasDerivAt_id' _).add_const kh)) (by positivity)
  rw [hder.deriv]
  ring

/-- In a closed bath, the binding constant times the share product equals z / ((1 − z)(t − s z)) at coverage z. Its derivative with respect to z is 1 / ((1 − z)² (t − s z)) + s z / ((1 − z)(t − s z)²). -/
theorem deriv_binding_constant_mul_share_product_wrt_coverage_closed_bath (s t z : ℝ) (hs : 0 < s) (ht : 0 < t) (hz : 0 < z) (hne : (1 - z) * (t - s * z) ≠ 0)
    (hne1 : (1 - z) ^ 2 * (t - s * z) ≠ 0) (hne2 : (1 - z) * (t - s * z) ^ 2 ≠ 0) :
    deriv (fun z ↦ z / ((1 - z) * (t - s * z))) z = 1 / ((1 - z) ^ 2 * (t - s * z)) + s * z / ((1 - z) * (t - s * z) ^ 2) := by
  have hder : HasDerivAt (fun z ↦ z / ((1 - z) * (t - s * z))) _ z :=
    (hasDerivAt_id' _).fun_div (((hasDerivAt_id' _).const_sub 1).fun_mul (((hasDerivAt_id' _).const_mul s).const_sub t)) hne
  rw [hder.deriv]
  field_simp
  ring

end PalladiumBindingToAPyridineMonolayer
